import Mathlib

/-!
# Tunnelling traps in a dielectric film: speed of the emptying front and midplane potential energy

A dielectric film of thickness ds and absolute permittivity es lies between shorted metal plates. It contains traps of uniform number density Ns, neutral when empty and initially each filled with one electron; qs is the elementary charge. The electrons tunnel through a rectangular barrier to one electrode, without recapture. A trap at depth x from that electrode has lifetime ta·exp(2·ks·x), where ks is the decay constant of the wavefunction amplitude and ta is the lifetime at zero depth. The emptying front is the depth at which the lifetime equals the elapsed time ts, namely ln(ts/ta)/(2·ks). For the completely filled film, Poisson's equation gives an electron at depth x the potential energy qs²·Ns·x·(ds − x)/(2·es). These expressions for the front depth and the potential energy are taken as given.
-/

open Real

namespace TunnellingTrapsInADielectricFilm

/-- For positive ks, ta and ts, the derivative of the front depth ln(ts/ta)/(2·ks) with respect to the time ts is 1/(2·ks·ts). -/
theorem emptying_front_speed_inverse_in_time (ks ts ta : ℝ) (hks : 0 < ks) (hts : 0 < ts) (hta : 0 < ta) :
    deriv (fun ts ↦ log (ts / ta) / (2 * ks)) ts = 1 / (2 * ks * ts) := by
  have hder : HasDerivAt (fun ts ↦ log (ts / ta) / (2 * ks)) _ ts :=
    (((hasDerivAt_id' _).div_const ta).log (by positivity)).div_const (2 * ks)
  rw [hder.deriv]
  field_simp

/-- At the midplane x = ds/2 of the filled film, the electron potential energy qs²·Ns·x·(ds − x)/(2·es) equals qs²·Ns·ds²/(8·es). -/
theorem electron_potential_energy_at_midplane (ds es Ns qs : ℝ) (hds : 0 < ds) (hes : 0 < es) (hNs : 0 < Ns) (hqs : 0 < qs) :
    qs ^ 2 * Ns * (ds / 2) * (ds - ds / 2) / (2 * es) = qs ^ 2 * Ns * ds ^ 2 / (8 * es) := by
  ring

end TunnellingTrapsInADielectricFilm
